import Mathlib

/-!
# Terminal transconductance of a transistor with source and drain resistances

An n-channel transistor has ohmic series resistances ra at the source and rb at the drain. Temperature is constant; gate, body and capacitive currents and the body effect are neglected. The intrinsic transconductance ga = ∂I/∂V_gs and output conductance gb = ∂I/∂V_ds are derivatives of the drain current I with respect to the internal voltages. The terminal transconductance at fixed terminal drain voltage is taken as G = ga/D, with D = 1 + ga·ra + gb·(ra + rb). Each derivative of ln G holds the other three parameters fixed.

The saturation current is modelled as I = k·x²/(x + b). Here x = V_gs − V_T + σ·V_ds is the effective gate overdrive (threshold V_T, drain coupling σ), k is a prefactor with the dimension of conductance, and b is a constant voltage. All variables of the theorems are positive.
-/

open Real

namespace TerminalTransconductanceOfATransistorWith

/-- The logarithmic sensitivity of the terminal transconductance to the intrinsic transconductance, ga·∂(ln G)/∂ga, equals [1 + gb·(ra + rb)]/D. -/
theorem log_sensitivity_to_intrinsic_transconductance (ga gb ra rb : ℝ) (hga : 0 < ga) (hgb : 0 < gb) (hra : 0 < ra) (hrb : 0 < rb) :
    ga * deriv (fun ga ↦ log (ga / (1 + ga * ra + gb * (ra + rb)))) ga = (1 + gb * (ra + rb)) / (1 + ga * ra + gb * (ra + rb)) := by
  have hder : HasDerivAt (fun ga ↦ log (ga / (1 + ga * ra + gb * (ra + rb)))) _ ga :=
    ((hasDerivAt_id' _).fun_div ((((hasDerivAt_id' _).mul_const ra).const_add 1).add_const (gb * (ra + rb))) (by positivity)).log (by positivity)
  rw [hder.deriv]
  field_simp
  ring

/-- The relative change of the terminal transconductance per unit of intrinsic output conductance, ∂(ln G)/∂gb, equals −(ra + rb)/D. -/
theorem deriv_log_transconductance_wrt_output_conductance (ga gb ra rb : ℝ) (hga : 0 < ga) (hgb : 0 < gb) (hra : 0 < ra) (hrb : 0 < rb) :
    deriv (fun gb ↦ log (ga / (1 + ga * ra + gb * (ra + rb)))) gb = (-(ra + rb)) / (1 + ga * ra + gb * (ra + rb)) := by
  have hder : HasDerivAt (fun gb ↦ log (ga / (1 + ga * ra + gb * (ra + rb)))) _ gb :=
    ((hasDerivAt_const _ ga).fun_div (((hasDerivAt_id' _).mul_const (ra + rb)).const_add (1 + ga * ra)) (by positivity)).log (by positivity)
  rw [hder.deriv]
  field_simp
  ring

/-- With the intrinsic conductances and the drain resistance held fixed, the relative change of the terminal transconductance per unit of source resistance, ∂(ln G)/∂ra, equals −(ga + gb)/D. -/
theorem deriv_log_transconductance_wrt_source_resistance (ga gb ra rb : ℝ) (hga : 0 < ga) (hgb : 0 < gb) (hra : 0 < ra) (hrb : 0 < rb) :
    deriv (fun ra ↦ log (ga / (1 + ga * ra + gb * (ra + rb)))) ra = (-(ga + gb)) / (1 + ga * ra + gb * (ra + rb)) := by
  have hder : HasDerivAt (fun ra ↦ log (ga / (1 + ga * ra + gb * (ra + rb)))) _ ra :=
    ((hasDerivAt_const _ ga).fun_div ((((hasDerivAt_id' _).const_mul ga).const_add 1).fun_add (((hasDerivAt_id' _).add_const rb).const_mul gb)) (by positivity)).log (by positivity)
  rw [hder.deriv]
  field_simp
  ring

/-- With the intrinsic conductances and the source resistance held fixed, the relative change of the terminal transconductance per unit of drain resistance, ∂(ln G)/∂rb, equals −gb/D. -/
theorem deriv_log_transconductance_wrt_drain_resistance (ga gb ra rb : ℝ) (hga : 0 < ga) (hgb : 0 < gb) (hra : 0 < ra) (hrb : 0 < rb) :
    deriv (fun rb ↦ log (ga / (1 + ga * ra + gb * (ra + rb)))) rb = (-gb) / (1 + ga * ra + gb * (ra + rb)) := by
  have hder : HasDerivAt (fun rb ↦ log (ga / (1 + ga * ra + gb * (ra + rb)))) _ rb :=
    ((hasDerivAt_const _ ga).fun_div ((((hasDerivAt_id' _).const_add ra).const_mul gb).const_add (1 + ga * ra)) (by positivity)).log (by positivity)
  rw [hder.deriv]
  field_simp
  ring

/-- The derivative of the model saturation current k·x²/(x + b) with respect to the overdrive x, which is the model's intrinsic transconductance, equals k·x·(x + 2b)/(x + b)². -/
theorem deriv_saturation_current_wrt_overdrive (x k b : ℝ) (hx : 0 < x) (hk : 0 < k) (hb : 0 < b) :
    deriv (fun x ↦ k * x ^ 2 / (x + b)) x = k * x * (x + 2 * b) / (x + b) ^ 2 := by
  have hder : HasDerivAt (fun x ↦ k * x ^ 2 / (x + b)) _ x :=
    (((hasDerivAt_id' _).fun_pow 2).const_mul k).fun_div ((hasDerivAt_id' _).add_const b) (by positivity)
  rw [hder.deriv]
  ring

/-- The logarithmic sensitivity of the terminal transconductance to the intrinsic transconductance, ga·∂(ln G)/∂ga, can also be written as 1 − ga·ra/D. -/
theorem log_sensitivity_to_intrinsic_transconductance_eq_one_sub (ga gb ra rb : ℝ) (hga : 0 < ga) (hgb : 0 < gb) (hra : 0 < ra) (hrb : 0 < rb) :
    ga * deriv (fun ga ↦ log (ga / (1 + ga * ra + gb * (ra + rb)))) ga = 1 - ga * ra / (1 + ga * ra + gb * (ra + rb)) := by
  have hder : HasDerivAt (fun ga ↦ log (ga / (1 + ga * ra + gb * (ra + rb)))) _ ga :=
    ((hasDerivAt_id' _).fun_div ((((hasDerivAt_id' _).mul_const ra).const_add 1).add_const (gb * (ra + rb))) (by positivity)).log (by positivity)
  rw [hder.deriv]
  field_simp

end TerminalTransconductanceOfATransistorWith
